import Mathlib

/-!
# Capture of carbon interstitials and advance of a sharp vacancy front in silicon carbide

Oxidation of a silicon carbide layer supplies carbon interstitials at its surface. They diffuse inwards and annihilate immobile carbon vacancies.

The first theorem concerns a single vacancy with capture radius a. At distance r from its centre, the steady interstitial density divided by its value far away is 1 − a/r.

The second theorem concerns a front idealised as a sharp step, with no vacancies above it and untouched vacancies below it. The interstitial density is taken to fall linearly from the surface to zero at the front, and each arriving interstitial removes one vacancy. Here Ds is the diffusivity of the interstitials, cs their density at the surface, ns the initial uniform vacancy density and ts the time since oxidation began. The depth of the front below the surface is √(2·Ds·cs·ts/ns).
-/

open Real

namespace CaptureOfCarbonInterstitialsAndAdvance

/-- The area of the capture sphere times the radial derivative of the relative interstitial density 1 − a/r at r = a equals 4πa. -/
theorem capture_sphere_area_mul_density_gradient (a : ℝ) (ha : 0 < a) :
    4 * π * a ^ 2 * deriv (fun r ↦ 1 - a / r) a = 4 * π * a := by
  have hder : HasDerivAt (fun r ↦ 1 - a / r) _ a :=
    ((hasDerivAt_const _ a).fun_div (hasDerivAt_id' _) (by positivity)).const_sub 1
  rw [hder.deriv]
  field_simp
  ring

/-- For the front depth √(2·Ds·cs·ts/ns), the initial vacancy density times the speed of the front equals the interstitial flux, which is Ds·cs divided by that depth. -/
theorem step_front_depth_satisfies_flux_balance (Ds cs ns ts : ℝ) (hDs : 0 < Ds) (hcs : 0 < cs) (hns : 0 < ns) (hts : 0 < ts) :
    ns * deriv (fun ts ↦ √(2 * Ds * cs * ts / ns)) ts = Ds * cs / √(2 * Ds * cs * ts / ns) := by
  have hder : HasDerivAt (fun ts ↦ √(2 * Ds * cs * ts / ns)) _ ts :=
    (((hasDerivAt_id' _).const_mul (2 * Ds * cs)).div_const ns).sqrt (by positivity)
  rw [hder.deriv]
  field_simp

end CaptureOfCarbonInterstitialsAndAdvance
